import Mathlib

/-!
# Exciton–phonon form factor and the lattice-mediated energy of one mode

An electron (mass m1) and a hole (mass m2) form a 1s exciton with wave function ∝ exp(−r/a), where r is the electron–hole distance. It couples to longitudinal optical phonons of wavenumber q. Ms is the total mass. G is the 1s–1s form factor, electron term minus hole term, with each particle's distance from the centre of mass equal to r times the mass fraction of its partner. Gw is the expression obtained when each particle is given its own mass fraction instead.

For the energy of a single mode, a fixed point charge +e sits at the exciton centre. Here w is the phonon energy ħω, v the electron's coupling amplitude, taken real and positive, and g the exciton form factor, taken positive. At a real mode displacement β the mode energy is wβ² + 2v(g − 1)β.
-/

open Real

namespace ExcitonPhononFormFactorAndThe

/-- The form factor Gw with exchanged mass fractions is the negative of the form factor G. -/
theorem exchanged_mass_fractions_negate_form_factor (a q m1 m2 Ms G Gw : ℝ) (ha : 0 < a) (hq : 0 < q) (hm1 : 0 < m1) (hm2 : 0 < m2)
    (eMs : Ms = m1 + m2)
    (eG : G = 1 / (1 + (q * a * m2 / (2 * Ms)) ^ 2) ^ 2 - 1 / (1 + (q * a * m1 / (2 * Ms)) ^ 2) ^ 2)
    (eGw : Gw = 1 / (1 + (q * a * m1 / (2 * Ms)) ^ 2) ^ 2 - 1 / (1 + (q * a * m2 / (2 * Ms)) ^ 2) ^ 2) :
    Gw = -G := by
  subst eGw eG eMs
  ring

/-- At the displacement −v(g − 1)/w, the mode energy minus the separate shifts −v²g²/w of the exciton and −v²/w of the point charge equals 2v²g/w. -/
theorem mode_cross_energy_of_exciton_and_charge (w v g : ℝ) (hw : 0 < w) (hv : 0 < v) (hg : 0 < g) :
    w * ((-v) * (g - 1) / w) ^ 2 + 2 * v * (g - 1) * ((-v) * (g - 1) / w) + v ^ 2 * (g ^ 2 + 1) / w = 2 * v ^ 2 * g / w := by
  field_simp
  ring

end ExcitonPhononFormFactorAndThe
